import Mathlib

/-!
# Two-sphere bridges through an oxide film

An oxide film between two electrodes contains randomly placed defects, each represented by a sphere of radius r. The spheres may overlap. Two spheres are connected if their centres are at most 2r apart, and a sphere is connected to an electrode if its centre is at most r from that interface. The film thickness is at least 3r and less than 4r, so one sphere cannot join the electrodes but two can. Such a pair is called a bridging pair. For a given lower centre, the upper centre must lie in a cap of the ball of radius 2r around the lower one. The depth of a horizontal disc below the top of this ball is s, and n is the number of bridging pairs in one film.
-/

open Real

namespace TwoSphereBridgesThroughAnOxide

/-- In a ball of radius 2r, the squared radius of the horizontal disc at depth s below the top, (2r)² − (2r − s)², equals 4rs − s². -/
theorem disc_radius_sq_at_depth (r s : ℝ) (hr : 0 < r) (hs : 0 < s) :
    4 * r ^ 2 - (2 * r - s) ^ 2 = 4 * r * s - s ^ 2 := by
  ring

/-- The cap volume integrated over the height of the lower centre is π(2rh³/3 − h⁴/12), where h is 4r minus the film thickness. At thickness 3r, where h = r, this expression equals 7πr⁴/12. -/
theorem bridge_integral_at_thickness_three_r (r : ℝ) (hr : 0 < r) :
    π * (2 * r * r ^ 3 / 3 - r ^ 4 / 12) = 7 * π * r ^ 4 / 12 := by
  ring

/-- The number n of bridging pairs minus the number n(n − 1)/2 of ways to choose two of them equals n(3 − n)/2. -/
theorem pair_count_minus_choices_of_two (n : ℝ) :
    n - n * (n - 1) / 2 = n * (3 - n) / 2 := by
  ring

end TwoSphereBridgesThroughAnOxide
